import Mathlib

/-!
# Thermal path loops: distance from the starting point and broadening of a Gaussian density

A particle of mass m at inverse temperature β is described by closed paths in imaginary time βħu, 0 ≤ u ≤ 1. The position density sorts paths by starting point, the centroid density by mean position. Put λ² = βħ²/m. For free loops, G is the covariance, in units of λ², of the displacements from the centroid at two points separated by u; its form G = (u² − u + 1/6)/2 is taken as a premise. The mean squared distance from the starting point is twice the difference between the covariances at separations 0 and u.

In a harmonic crystal, an atom's Cartesian displacement x is Gaussian under either density, and through order ħ² the position variance exceeds the centroid variance by λ²/12. Here w is the variance, and exp(−x²/(2w))/√w is √(2π) times the normalised Gaussian density.
-/

open Real

namespace ThermalPathLoopsDistanceFromThe

/-- Given the free-loop covariance G = (u² − u + 1/6)/2 at separation u > 0, twice the difference between its value at separation 0 and G equals u(1 − u). This is the mean squared distance from the starting point in units of λ². -/
theorem free_loop_mean_square_distance_from_start (u G : ℝ) (hu : 0 < u) (eG : G = (u ^ 2 - u + 1 / 6) / 2) :
    2 * ((0 ^ 2 - 0 + 1 / 6) / 2 - G) = u * (1 - u) := by
  subst eG
  ring

/-- At fixed displacement x, the derivative of the Gaussian exp(−x²/(2w))/√w with respect to its variance w > 0 equals the Gaussian itself times (x²/w − 1)/(2w). -/
theorem gaussian_derivative_with_respect_to_variance (x w : ℝ) (hw : 0 < w) :
    deriv (fun w ↦ exp ((-x ^ 2) / (2 * w)) / √w) w = exp ((-x ^ 2) / (2 * w)) / √w * (x ^ 2 / w - 1) / (2 * w) := by
  have hder : HasDerivAt (fun w ↦ exp ((-x ^ 2) / (2 * w)) / √w) _ w :=
    ((hasDerivAt_const _ (-x ^ 2)).fun_div ((hasDerivAt_id' _).const_mul 2) (by positivity)).exp.fun_div ((hasDerivAt_id' _).sqrt (by positivity)) (by positivity)
  rw [hder.deriv]
  field_simp
  rw [Real.sq_sqrt (by positivity)]
  ring

end ThermalPathLoopsDistanceFromThe
